import Mathlib

/-!
# Relativistic evasion of Schiff screening in a one-electron atom

A Dirac electron with electric dipole moment d_e, treated in first order, is in the ground state around a spinless point nucleus of charge Z, in a weak static uniform field F. In atomic units, x = Zr, a = Zα and s = √(1−a²), with s > 1/2. The atomic dipole moment is K·d_e; Ks is the closed form of K.

Schiff's theorem leaves only the small-component interaction 2d_e·diag(0, σ·E), with E the total field. Kext and Knuc are its external-field and nuclear-field contributions to K. The κ = +1 Stark correction has small radial component FwQ/(3Z³), where Q is the unperturbed one, w = −(1+s)·kk − (1+s)x/2 + sx²/2 and kk = (1+s)(1+2s)/4. The quantity wmom is the ground-state radial average ⟨w/x²⟩. The expressions for Kext, Knuc and wmom are taken as premises.
-/

open Real

namespace RelativisticEvasionOfSchiffScreeningIn

/-- Given wmom = −2(1+s)·kk/[s(2s−1)] − (1+s)/(2s) + s/2, the external contribution (1−s)/3 and the nuclear contribution (2/3)(1−s)·wmom add up to Ks = −2(1−s²)/(2s−1), for s > 0 and s ≠ 1/2. -/
theorem external_and_nuclear_contributions_sum_to_edm_factor (s Kext kk wmom Knuc Ks : ℝ) (hs : 0 < s) (hne : s * (2 * s - 1) ≠ 0)
    (hne1 : 2 * s - 1 ≠ 0) (eKext : Kext = (1 - s) / 3)
    (ekk : kk = (1 + s) * (1 + 2 * s) / 4)
    (ewmom : wmom = (-(1 + s)) * kk * 2 / (s * (2 * s - 1)) - (1 + s) / (2 * s) + s / 2)
    (eKnuc : Knuc = 2 / 3 * (1 - s) * wmom) (eKs : Ks = (-2) * (1 - s ^ 2) / (2 * s - 1)) :
    Kext + Knuc = Ks := by
  subst eKs eKnuc ewmom ekk eKext
  grind

/-- For s > 0 and s ≠ 1/2, the dipole factor Ks = −2(1−s²)/(2s−1) equals −3/(2δ) + 1 + δ/2, where δ = 2s−1. -/
theorem edm_factor_partial_fraction_form (s Ks : ℝ) (hs : 0 < s) (hne : 2 * s - 1 ≠ 0) (hne1 : 2 * (2 * s - 1) ≠ 0)
    (eKs : Ks = (-2) * (1 - s ^ 2) / (2 * s - 1)) :
    Ks = (-3) / (2 * (2 * s - 1)) + 1 + (2 * s - 1) / 2 := by
  subst eKs
  field_simp
  ring

end RelativisticEvasionOfSchiffScreeningIn
